import Mathlib

/-!
# Librational levels of a methyl rotor in a cosine potential

A methyl group on silicon is modelled as a rigid rotor turning through the angle φ about a fixed Si–C axis, with Hamiltonian H = −b d²/dφ² + (U/2)(1 − cos nφ). Here b = ħ²/(2I), with I the moment of inertia about the axis, U is the full barrier height, and n is the number of wells per turn (3 for methyl). The scaled coordinate x is defined by φ = s x with s² = (2/n)√(b/U), and the expansion parameter is ε = n√(b/U). The number v labels the harmonic-oscillator states |v⟩ in x. Without tunnelling between wells, and to first order in the quartic term of the potential, the levels are taken as E_v = n√(bU)(v + 1/2) − n²b(2v² + 2v + 1)/16, with energies counted from the potential minimum.
-/

open Real

namespace LibrationalLevelsOfAMethylRotor

/-- The square of n times the squared angular scale s² equals 2ε. -/
theorem n_sq_mul_scale_sq_eq_two_epsilon (b U n : ℝ) (hb : 0 < b) (hU : 0 < U) (hn : 0 < n) :
    n ^ 2 * (2 / n) * √(b / U) = 2 * n * √(b / U) := by
  field_simp

/-- The kinetic coefficient in the scaled coordinate, b/s², equals Uε/2. -/
theorem kinetic_coefficient_in_scaled_coordinate (b U n : ℝ) (hb : 0 < b) (hU : 0 < U) (hn : 0 < n) :
    b / (2 / n * √(b / U)) = U * (n * √(b / U)) / 2 := by
  grind

/-- The average of x⁴ in the state |v⟩, written as a quarter of the sum of three ladder-operator terms, simplifies to 3(2v² + 2v + 1)/4. -/
theorem quartic_average_simplified (v : ℝ) :
    (v * (v - 1) + (2 * v + 1) ^ 2 + (v + 1) * (v + 2)) / 4 = 3 * (2 * v ^ 2 + 2 * v + 1) / 4 := by
  ring

/-- With the first-order level formula, the energy difference E₁ − E₀ is n√(bU) − n²b/4. -/
theorem libration_energy_from_level_formula (b U n : ℝ) (hb : 0 < b) (hU : 0 < U) (hn : 0 < n) :
    n * √(b * U) * (1 + 1 / 2) - n ^ 2 * b * (2 * 1 ^ 2 + 2 * 1 + 1) / 16 - (n * √(b * U) * (0 + 1 / 2) - n ^ 2 * b * (2 * 0 ^ 2 + 2 * 0 + 1) / 16) = n * √(b * U) - n ^ 2 * b / 4 := by
  ring

/-- With the first-order level formula, the energy from the ground level to the top of the barrier, U − E₀, is U − n√(bU)/2 + n²b/16. -/
theorem activation_energy_from_level_formula (b U n : ℝ) (hb : 0 < b) (hU : 0 < U) (hn : 0 < n) :
    U - (n * √(b * U) * (0 + 1 / 2) - n ^ 2 * b * (2 * 0 ^ 2 + 2 * 0 + 1) / 16) = U - n * √(b * U) / 2 + n ^ 2 * b / 16 := by
  ring

end LibrationalLevelsOfAMethylRotor
